import Mathlib

/-!
# Cauchy coefficients of a one-term Sellmeier film

A homogeneous, isotropic, non-absorbing film has the real refractive index n, given by the one-term Sellmeier law n² = 1 + S L²/(L² − L0²). Here L is the vacuum wavelength, L0 the resonance wavelength, with L > L0 > 0, and S > 0 the dimensionless strength. With u = L0²/L², the index is expanded as n = A + c1 u + c2 u² + …, where A = √(1 + S), c1 = S/(2A) and c2 = S/(2A) − S²/(8A³). The Cauchy coefficients of 1/L² and 1/L⁴ are then B = c1 L0² and C = c2 L0⁴. For a line through two index values, the three-term Cauchy form is written a + b x + d x² with x = 1/L² and positive coefficients a, b, d; p and q are the values of x at the two wavelengths.
-/

open Real

namespace CauchyCoefficientsOfAOneTerm

/-- The Sellmeier expression for n² equals (A² − u)/(1 − u), with u = L0²/L². -/
theorem sellmeier_law_as_single_fraction (S L0 L A : ℝ) (hS : 0 < S) (hL0 : 0 < L0) (hL : 0 < L) (hne : L ^ 2 - L0 ^ 2 ≠ 0)
    (hne1 : 1 - L0 ^ 2 / L ^ 2 ≠ 0) (eA : A = √(1 + S)) :
    1 + S * L ^ 2 / (L ^ 2 - L0 ^ 2) = (A ^ 2 - L0 ^ 2 / L ^ 2) / (1 - L0 ^ 2 / L ^ 2) := by
  subst eA
  field_simp
  rw [Real.sq_sqrt (by positivity)]
  ring

/-- The derivative of the index √(1 + S/(1 − u)) with respect to u at u = 0 is c1 = S/(2A). -/
theorem index_derivative_at_zero_eq_c1 (S A c1 : ℝ) (hS : 0 < S) (eA : A = √(1 + S)) (ec1 : c1 = S / (2 * A)) :
    deriv (fun u ↦ √(1 + S / (1 - u))) 0 = c1 := by
  subst ec1 eA
  have hder : HasDerivAt (fun u ↦ √(1 + S / (1 - u))) _ 0 :=
    (((hasDerivAt_const _ S).fun_div ((hasDerivAt_id' _).const_sub 1) (by positivity)).const_add 1).sqrt (by positivity)
  rw [hder.deriv]
  ring

/-- The coefficient c2 = S/(2A) − S²/(8A³) equals S(3S + 4)/(8A³). -/
theorem second_coefficient_compact_form (S A c2 : ℝ) (hS : 0 < S) (eA : A = √(1 + S))
    (ec2 : c2 = S / (2 * A) - S ^ 2 / (8 * A ^ 3)) :
    c2 = S * (3 * S + 4) / (8 * A ^ 3) := by
  subst ec2 eA
  field_simp
  rw [Real.sq_sqrt (by positivity)]
  ring

/-- The Cauchy coefficients of the Sellmeier film satisfy C = B²(3A² + 1)/(2A(A² − 1)). -/
theorem third_cauchy_coefficient_from_first_two (S L0 A c1 c2 : ℝ) (hS : 0 < S) (hL0 : 0 < L0) (hne : 2 * A * (A ^ 2 - 1) ≠ 0)
    (eA : A = √(1 + S)) (ec1 : c1 = S / (2 * A))
    (ec2 : c2 = S / (2 * A) - S ^ 2 / (8 * A ^ 3)) :
    c2 * L0 ^ 4 = (c1 * L0 ^ 2) ^ 2 * (3 * A ^ 2 + 1) / (2 * A * (A ^ 2 - 1)) := by
  subst ec2 ec1 eA
  grind

/-- For the three-term Cauchy form, the straight line in 1/L² through the index values at two different wavelengths has the slope b + d(p + q). -/
theorem two_wavelength_line_slope (p q a b d : ℝ) (hp : 0 < p) (hq : 0 < q) (ha : 0 < a) (hb : 0 < b) (hd : 0 < d)
    (hne : p - q ≠ 0) :
    (a + b * p + d * p ^ 2 - (a + b * q + d * q ^ 2)) / (p - q) = b + d * (p + q) := by
  field_simp
  ring

/-- For the three-term Cauchy form, the line in 1/L² with slope b + d(p + q) through the index value at p has the intercept a − d p q. -/
theorem two_wavelength_line_intercept (p q a b d : ℝ) (hp : 0 < p) (hq : 0 < q) (ha : 0 < a) (hb : 0 < b) (hd : 0 < d) :
    a + b * p + d * p ^ 2 - p * (b + d * (p + q)) = a - d * p * q := by
  ring

end CauchyCoefficientsOfAOneTerm
